import Mathlib

/-!
# Hopping conduction: averaged rates, a chain with alternating gaps, and the percolation estimate

In hopping conduction, randomly placed sites of density N at distance r are joined by conductances G₀·exp(−2r/b), where b is the localisation radius. Wrongly assuming that site voltages follow the field uniformly gives the averaged conductivity σ_av = (π/2)G₀N²b⁵, proportional to the radial integral of r⁴·exp(−2r/b).

A chain with alternating gaps of lengths s and w, with respective conductances g1 and g2, illustrates the fault. In a unit field, one period carries the voltage s + w, of which v lies across gap s. Each gap dissipates its conductance times its voltage squared.

The percolation estimate, with an assumed prefactor, is σ_p = G₀N^(1/3)·exp(−g1/x), where x = bN^(1/3). Here and in the last theorem, g1 instead means the constant 2(3B_c/(4π))^(1/3), with B_c the critical mean number of links per site. Thus ln(σ_av/σ_p) = ln((π/2)x⁵) + g1/x.
-/

open Real

namespace HoppingConductionAveragedRatesAChain

/-- The integrand r⁴·exp(−2r/b) of the averaged conductivity has zero derivative at the pair distance r = 2b. -/
theorem averaging_integrand_stationary_at_twice_localisation_radius (b : ℝ) (hb : 0 < b) :
    deriv (fun r ↦ r ^ 4 * exp ((-2) * r / b)) (2 * b) = 0 := by
  have hder : HasDerivAt (fun r ↦ r ^ 4 * exp ((-2) * r / b)) _ (2 * b) :=
    ((hasDerivAt_id' _).fun_pow 4).fun_mul (((hasDerivAt_id' _).const_mul (-2)).div_const b).exp
  rw [hder.deriv]
  field_simp
  ring

/-- The power dissipated per period of the chain, as a function of the voltage v across gap s, has zero derivative at the voltage-divider value v = (s + w)·g2/(g1 + g2). -/
theorem chain_power_stationary_at_voltage_divider_value (g1 g2 s w : ℝ) (hg1 : 0 < g1) (hg2 : 0 < g2) (hs : 0 < s) (hw : 0 < w) :
    deriv (fun v ↦ g1 * v ^ 2 + g2 * (s + w - v) ^ 2) ((s + w) * g2 / (g1 + g2)) = 0 := by
  have hder : HasDerivAt (fun v ↦ g1 * v ^ 2 + g2 * (s + w - v) ^ 2) _ ((s + w) * g2 / (g1 + g2)) :=
    (((hasDerivAt_id' _).fun_pow 2).const_mul g1).fun_add ((((hasDerivAt_id' _).const_sub (s + w)).fun_pow 2).const_mul g2)
  rw [hder.deriv]
  field_simp
  ring

/-- At the voltage-divider value of v, the power dissipated per period equals the squared total voltage (s + w)² times the series conductance g1·g2/(g1 + g2). -/
theorem chain_power_at_divider_voltage_eq_series_power (g1 g2 s w : ℝ) (hg1 : 0 < g1) (hg2 : 0 < g2) (hs : 0 < s) (hw : 0 < w) :
    g1 * ((s + w) * g2 / (g1 + g2)) ^ 2 + g2 * (s + w - (s + w) * g2 / (g1 + g2)) ^ 2 = (s + w) ^ 2 * g1 * g2 / (g1 + g2) := by
  field_simp
  ring

/-- The power per period with the uniform-field voltages s and w across the gaps, minus the power of the two conductances in series, equals (g1·s − g2·w)²/(g1 + g2). -/
theorem excess_of_uniform_voltage_power_over_series_power (g1 g2 s w : ℝ) (hg1 : 0 < g1) (hg2 : 0 < g2) (hs : 0 < s) (hw : 0 < w) :
    g1 * s ^ 2 + g2 * w ^ 2 - (s + w) ^ 2 * g1 * g2 / (g1 + g2) = (g1 * s - g2 * w) ^ 2 / (g1 + g2) := by
  field_simp
  ring

/-- The logarithmic derivative of the ratio σ_av/σ_p with respect to x, that is, x times the x-derivative of ln((π/2)x⁵) + g1/x, equals 5 − g1/x. Here g1 is the constant in the percolation exponent. -/
theorem log_derivative_of_average_to_percolation_ratio (x g1 : ℝ) (hx : 0 < x) (hg1 : 0 < g1) :
    x * deriv (fun x ↦ log (π / 2 * x ^ 5) + g1 / x) x = 5 - g1 / x := by
  have hder : HasDerivAt (fun x ↦ log (π / 2 * x ^ 5) + g1 / x) _ x :=
    ((((hasDerivAt_id' _).fun_pow 5).const_mul (π / 2)).log (by positivity)).fun_add ((hasDerivAt_const _ g1).fun_div (hasDerivAt_id' _) (by positivity))
  rw [hder.deriv]
  field_simp
  ring

end HoppingConductionAveragedRatesAChain
